import Mathlib

/-!
# Phonon-limited mobility and effective field in an SOI channel

Electrons occupy one subband at the front surface of an undoped, fully depleted SOI film. f is the electric field behind them, positive from front to back, and n = eN/ε, where e is the elementary charge, N the electron density per area and ε the film permittivity. lam is a common factor multiplying f and n. The average field felt by the electrons is the effective field f + n/2.

A Fang–Howard trial state ψ ∝ z exp(−bz/2), with z the depth, has least energy per electron when b³ is proportional to f + 11n/32. Scattering by bulk acoustic phonons in equipartition is taken to give a mobility proportional to 1/b at fixed temperature. Up to an additive constant, the logarithm of this mobility is therefore −log(f + 11n/32)/3.
-/

open Real

namespace PhononLimitedMobilityAndEffectiveField

/-- When the field behind the electrons and the electron density are scaled by a common factor, the local exponent of the phonon-limited mobility with respect to the effective field is −1/3. -/
theorem mobility_exponent_under_common_scaling (f n lam : ℝ) (hf : 0 < f) (hn : 0 < n) (hlam : 0 < lam)
    (hne : deriv (fun lam ↦ log (lam * f + lam * n / 2)) lam ≠ 0) :
    deriv (fun lam ↦ (-log (lam * f + 11 * lam * n / 32)) / 3) lam / deriv (fun lam ↦ log (lam * f + lam * n / 2)) lam = (-1) / 3 := by
  have hder1 : HasDerivAt (fun lam ↦ (-log (lam * f + 11 * lam * n / 32)) / 3) _ lam :=
    ((((hasDerivAt_id' _).mul_const f).fun_add ((((hasDerivAt_id' _).const_mul 11).mul_const n).div_const 32)).log (by positivity)).fun_neg.div_const 3
  have hder2 : HasDerivAt (fun lam ↦ log (lam * f + lam * n / 2)) _ lam :=
    (((hasDerivAt_id' _).mul_const f).fun_add (((hasDerivAt_id' _).mul_const n).div_const 2)).log (by positivity)
  rw [hder1.deriv, hder2.deriv]
  field_simp

/-- When the field behind the electrons varies at fixed electron density, the local exponent of the phonon-limited mobility with respect to the effective field is −(f + n/2)/(3(f + 11n/32)). -/
theorem mobility_exponent_at_fixed_density (f n : ℝ) (hf : 0 < f) (hn : 0 < n) (hne : deriv (fun f ↦ log (f + n / 2)) f ≠ 0) :
    deriv (fun f ↦ (-log (f + 11 * n / 32)) / 3) f / deriv (fun f ↦ log (f + n / 2)) f = (-(f + n / 2)) / (3 * (f + 11 * n / 32)) := by
  have hder1 : HasDerivAt (fun f ↦ (-log (f + 11 * n / 32)) / 3) _ f :=
    (((hasDerivAt_id' _).add_const (11 * n / 32)).log (by positivity)).fun_neg.div_const 3
  have hder2 : HasDerivAt (fun f ↦ log (f + n / 2)) _ f :=
    ((hasDerivAt_id' _).add_const (n / 2)).log (by positivity)
  rw [hder1.deriv, hder2.deriv]
  field_simp

end PhononLimitedMobilityAndEffectiveField
